import Mathlib

/-!
# Pyroelectric response of a wurtzite film on a substrate: reduced constitutive laws, clamping and bending

A wurtzite film (GaN), polar along z, occupies 0<z<rq on a substrate and has short-circuited electrodes. The response is linear, the in-plane strain equibiaxial, the normal stress zero.

A11, A12, A13, A33 are the film's stiffnesses; q31, q33 its piezoelectric constants; kp, pz its permittivity and pyroelectric coefficient at fixed strain; aa, ac its in-plane and polar thermal expansion coefficients; asub the substrate's in-plane one. th is the temperature change, Sx the in-plane strain, S3x the polar strain, Ex the field along z. The electric displacement is pz·th+2·q31·Sx+q33·S3x+kp·Ex.

Mx is the biaxial modulus, qx the effective piezoelectric constant, ks the effective permittivity, pfx the free crystal's pyroelectric coefficient. In the bent film, kx is the curvature, Sm the thickness-averaged in-plane strain, and Sz, Ez the in-plane strain and field at height z. Stiffnesses, kp, th, rq are taken positive.
-/

open Real

namespace PyroelectricResponseOfAWurtziteFilm

/-- The polar strain S3x = ac·th − 2(A13/A33)(Sx − aa·th) + q33·Ex/A33 satisfies the condition of zero normal stress: the elastic part of that stress equals the piezoelectric term q33·Ex. -/
theorem polar_strain_gives_zero_normal_stress (A13 A33 th q33 aa ac Sx Ex S3x : ℝ) (hA13 : 0 < A13) (hA33 : 0 < A33) (hth : 0 < th)
    (eS3x : S3x = ac * th - 2 * A13 / A33 * (Sx - aa * th) + q33 * Ex / A33) :
    2 * A13 * (Sx - aa * th) + A33 * (S3x - ac * th) = q33 * Ex := by
  subst eS3x
  field_simp
  ring

/-- With the polar strain at zero normal stress substituted, the in-plane stress equals Mx(Sx − aa·th) − qx·Ex, where Mx = A11 + A12 − 2·A13²/A33 and qx = q31 − q33·A13/A33. -/
theorem in_plane_stress_in_reduced_form (A11 A12 A13 A33 th q31 q33 aa ac Sx Ex Mx S3x qx : ℝ) (hA11 : 0 < A11) (hA12 : 0 < A12)
    (hA13 : 0 < A13) (hA33 : 0 < A33) (hth : 0 < th)
    (eMx : Mx = A11 + A12 - 2 * A13 ^ 2 / A33)
    (eS3x : S3x = ac * th - 2 * A13 / A33 * (Sx - aa * th) + q33 * Ex / A33)
    (eqx : qx = q31 - q33 * A13 / A33) :
    (A11 + A12) * (Sx - aa * th) + A13 * (S3x - ac * th) - q31 * Ex = Mx * (Sx - aa * th) - qx * Ex := by
  subst eqx eS3x eMx
  ring

/-- With the polar strain at zero normal stress substituted, the electric displacement equals pfx·th + 2·qx(Sx − aa·th) + ks·Ex, where pfx = pz + 2·q31·aa + q33·ac and ks = kp + q33²/A33. -/
theorem electric_displacement_in_reduced_form (A13 A33 kp th q31 q33 pz aa ac Sx Ex S3x ks pfx qx : ℝ) (hA13 : 0 < A13)
    (hA33 : 0 < A33) (hkp : 0 < kp) (hth : 0 < th)
    (eS3x : S3x = ac * th - 2 * A13 / A33 * (Sx - aa * th) + q33 * Ex / A33)
    (eks : ks = kp + q33 ^ 2 / A33) (epfx : pfx = pz + 2 * q31 * aa + q33 * ac)
    (eqx : qx = q31 - q33 * A13 / A33) :
    pz * th + 2 * q31 * Sx + q33 * S3x + kp * Ex = pfx * th + 2 * qx * (Sx - aa * th) + ks * Ex := by
  subst eqx epfx eks eS3x
  ring

/-- At zero field and zero normal stress, with the in-plane strain set to the substrate's free expansion asub·th, the temperature derivative of the electric displacement is pz + 2·q31·asub + q33[ac + 2(A13/A33)(aa − asub)]. -/
theorem pyroelectric_coefficient_of_clamped_film (A13 A33 th q31 q33 pz aa ac asub : ℝ) (hA13 : 0 < A13) (hA33 : 0 < A33) (hth : 0 < th) :
    deriv (fun th ↦ pz * th + 2 * q31 * (asub * th) + q33 * (ac * th - 2 * A13 / A33 * (asub * th - aa * th) + q33 * 0 / A33)) th = pz + 2 * q31 * asub + q33 * (ac + 2 * A13 / A33 * (aa - asub)) := by
  have hder : HasDerivAt (fun th ↦ pz * th + 2 * q31 * (asub * th) + q33 * (ac * th - 2 * A13 / A33 * (asub * th - aa * th) + q33 * 0 / A33)) _ th :=
    (((hasDerivAt_id' _).const_mul pz).fun_add (((hasDerivAt_id' _).const_mul asub).const_mul (2 * q31))).fun_add (((((hasDerivAt_id' _).const_mul ac).fun_sub ((((hasDerivAt_id' _).const_mul asub).fun_sub ((hasDerivAt_id' _).const_mul aa)).const_mul (2 * A13 / A33))).add_const (q33 * 0 / A33)).const_mul q33)
  rw [hder.deriv]
  ring

/-- For the strain profile Sz = Sm + kx(z − rq/2) and the field Ez = −2·qx·kx(z − rq/2)/ks, the strain and field terms of the electric displacement, 2·qx·Sz + ks·Ez, add up to 2·qx·Sm at every height z. -/
theorem internal_field_keeps_electric_displacement_uniform (A13 A33 kp rq q31 q33 Sm kx z ks qx Ez Sz : ℝ) (hA13 : 0 < A13) (hA33 : 0 < A33)
    (hkp : 0 < kp) (hrq : 0 < rq) (hne : ks ≠ 0) (eks : ks = kp + q33 ^ 2 / A33)
    (eqx : qx = q31 - q33 * A13 / A33) (eEz : Ez = (-2) * qx * kx * (z - rq / 2) / ks)
    (eSz : Sz = Sm + kx * (z - rq / 2)) :
    2 * qx * Sz + ks * Ez = 2 * qx * Sm := by
  subst eSz eEz eqx eks
  field_simp
  ring

/-- For the same strain profile and field, the in-plane stress without its thermal term, Mx·Sz − qx·Ez, is the sum of a stretching part Mx·Sm and a bending part (Mx + 2·qx²/ks)·kx·(z − rq/2). -/
theorem film_stress_splits_into_stretching_and_bending (A11 A12 A13 A33 kp rq q31 q33 Sm kx z ks qx Ez Mx Sz : ℝ) (hA11 : 0 < A11)
    (hA12 : 0 < A12) (hA13 : 0 < A13) (hA33 : 0 < A33) (hkp : 0 < kp) (hrq : 0 < rq)
    (hne : ks ≠ 0) (eks : ks = kp + q33 ^ 2 / A33) (eqx : qx = q31 - q33 * A13 / A33)
    (eEz : Ez = (-2) * qx * kx * (z - rq / 2) / ks)
    (eMx : Mx = A11 + A12 - 2 * A13 ^ 2 / A33) (eSz : Sz = Sm + kx * (z - rq / 2)) :
    Mx * Sz - qx * Ez = Mx * Sm + (Mx + 2 * qx ^ 2 / ks) * kx * (z - rq / 2) := by
  subst eSz eMx eEz eqx eks
  ring

end PyroelectricResponseOfAWurtziteFilm
